import Mathlib

/-!
# Reaction quotient for the hydrogen reduction of a halide

A halide is reduced by the single reaction MXₙ + νH₂ = M(s) + nHX, with nu = ν = n/2. The gas is ideal and the solid pure. One mole of feed contains x moles of halide and 1−x of hydrogen, and deposits xi = ξ moles of solid (the yield). At equilibrium the mole-fraction quotient Q equals a constant fixed by temperature and pressure. The first five theorems concern TiCl₄ (n = 4), where

Q = (4ξ)⁴/[(x−ξ)(1−x−2ξ)²(1+ξ)].

The hydrogen-to-halide feed ratio is r, its reciprocal is sr, and al = ξ/x is the fraction of halide used. The symbol u has three meanings: the halide's share of the unreacted gases, (x−ξ)/(1−3ξ), in the second theorem; the HCl mole fraction, 4ξ/(1+ξ), in the third; and the fraction of hydrogen used, 2ξ/(1−x), in the fifth.
-/

open Real

namespace ReactionQuotientForTheHydrogenReduction

/-- For 1−3ξ ≠ 0, the amount of TiCl₄ left times the square of the amount of H₂ left, (x−ξ)(1−x−2ξ)², equals u(1−u)²(1−3ξ)³, where u = (x−ξ)/(1−3ξ) is the halide's share of the unreacted gases. -/
theorem reactant_product_in_terms_of_halide_share (x xi : ℝ) (hx : 0 < x) (hxi : 0 < xi) (hne : 1 - 3 * xi ≠ 0) :
    (x - xi) / (1 - 3 * xi) * (1 - (x - xi) / (1 - 3 * xi)) ^ 2 * (1 - 3 * xi) ^ 3 = (x - xi) * (1 - x - 2 * xi) ^ 2 := by
  grind

/-- For the halide's share u of the unreacted gases, the factor w = (27/4)u(1−u)² satisfies 1−w = (27/4)(u−1/3)²(4/3−u). -/
theorem one_minus_halide_share_factor_factorization (u : ℝ) (hu : 0 < u) :
    1 - 27 / 4 * u * (1 - u) ^ 2 = 27 / 4 * (u - 1 / 3) ^ 2 * (4 / 3 - u) := by
  ring

/-- With the yield written as ξ = u/(4−u), where u is the HCl mole fraction, the factor (4ξ)⁴/[(1−3ξ)³(1+ξ)] of the quotient Q equals u⁴/(1−u)³, provided the denominators are nonzero. -/
theorem yield_factor_in_terms_of_hcl_fraction (u : ℝ) (hu : 0 < u) (hne : (1 - 3 * (u / (4 - u))) ^ 3 * (1 + u / (4 - u)) ≠ 0)
    (hne1 : 4 - u ≠ 0) (hne2 : (1 - u) ^ 3 ≠ 0) :
    (4 * (u / (4 - u))) ^ 4 / ((1 - 3 * (u / (4 - u))) ^ 3 * (1 + u / (4 - u))) = u ^ 4 / (1 - u) ^ 3 := by
  grind

/-- In terms of the feed ratio r and the fraction al of halide used, so that x = 1/(1+r) and ξ = al/(1+r), the quotient Q for TiCl₄ equals (4·al)⁴/[(1−al)(r−2·al)²(1+r+al)], provided the denominators are nonzero. -/
theorem reaction_quotient_per_mole_of_halide (al r : ℝ) (hal : 0 < al) (hr : 0 < r)
    (hne : (1 / (1 + r) - al / (1 + r)) * (1 - 1 / (1 + r) - 2 * (al / (1 + r))) ^ 2 * (1 + al / (1 + r)) ≠ 0)
    (hne1 : (1 - al) * (r - 2 * al) ^ 2 * (1 + r + al) ≠ 0) :
    (4 * (al / (1 + r))) ^ 4 / ((1 / (1 + r) - al / (1 + r)) * (1 - 1 / (1 + r) - 2 * (al / (1 + r))) ^ 2 * (1 + al / (1 + r))) = (4 * al) ^ 4 / ((1 - al) * (r - 2 * al) ^ 2 * (1 + r + al)) := by
  field_simp
  ring

/-- In terms of the halide-to-hydrogen feed ratio sr and the fraction u of hydrogen used, so that x = sr/(1+sr) and ξ = u/[2(1+sr)], the quotient Q for TiCl₄ equals (2u)⁴/[(sr−u/2)(1−u)²(1+sr+u/2)], provided the denominators are nonzero. -/
theorem reaction_quotient_per_mole_of_hydrogen (u sr : ℝ) (hu : 0 < u) (hsr : 0 < sr)
    (hne : (sr / (1 + sr) - u / (2 * (1 + sr))) * (1 - sr / (1 + sr) - 2 * (u / (2 * (1 + sr)))) ^ 2 * (1 + u / (2 * (1 + sr))) ≠ 0)
    (hne1 : (sr - u / 2) * (1 - u) ^ 2 * (1 + sr + u / 2) ≠ 0) :
    (4 * (u / (2 * (1 + sr)))) ^ 4 / ((sr / (1 + sr) - u / (2 * (1 + sr))) * (1 - sr / (1 + sr) - 2 * (u / (2 * (1 + sr)))) ^ 2 * (1 + u / (2 * (1 + sr)))) = (2 * u) ^ 4 / ((sr - u / 2) * (1 - u) ^ 2 * (1 + sr + u / 2)) := by
  field_simp
  ring

/-- For a general halide, let a = x−ξ, b = 1−x−νξ and N = 1+(ν−1)ξ be the amounts of halide, hydrogen and all gas after reaction, each nonzero, with x, ξ and ν positive. At fixed x and ν, the derivative of ln Q = 2ν ln(2νξ) − ln a − ν ln b − (ν−1) ln N with respect to ξ is 2ν/ξ + 1/a + ν²/b − (ν−1)²/N. -/
theorem deriv_log_reaction_quotient_wrt_yield (x xi nu : ℝ) (hx : 0 < x) (hxi : 0 < xi) (hnu : 0 < nu) (hne : x - xi ≠ 0)
    (hne1 : 1 - x - nu * xi ≠ 0) (hne2 : 1 + (nu - 1) * xi ≠ 0) :
    deriv (fun xi ↦ 2 * nu * log (2 * nu * xi) - log (x - xi) - nu * log (1 - x - nu * xi) - (nu - 1) * log (1 + (nu - 1) * xi)) xi = 2 * nu / xi + 1 / (x - xi) + nu ^ 2 / (1 - x - nu * xi) - (nu - 1) ^ 2 / (1 + (nu - 1) * xi) := by
  have hder : HasDerivAt (fun xi ↦ 2 * nu * log (2 * nu * xi) - log (x - xi) - nu * log (1 - x - nu * xi) - (nu - 1) * log (1 + (nu - 1) * xi)) _ xi :=
    ((((((hasDerivAt_id' _).const_mul (2 * nu)).log (by positivity)).const_mul (2 * nu)).fun_sub (((hasDerivAt_id' _).const_sub x).log hne)).fun_sub (((((hasDerivAt_id' _).const_mul nu).const_sub (1 - x)).log hne1).const_mul nu)).fun_sub (((((hasDerivAt_id' _).const_mul (nu - 1)).const_add 1).log hne2).const_mul (nu - 1))
  rw [hder.deriv]
  field_simp
  ring

end ReactionQuotientForTheHydrogenReduction
